import Mathlib

/-!
# Contact resistance of a metal on a two-dimensional semiconductor: steps in the coupled-flux derivation

A metal covers a semiconductor strip of width Ws from x = 0 to its reflecting end x = Ls. Right- and left-moving electrons backscatter with probability dx/lams and enter the metal with probability dx/lcs per distance dx. The state is steady, the bias small, and interference neglected.

fa and fb are occupations of two states at equal energy. Rs = h/(4e²M) is half the ballistic resistance of M thermally averaged, spin-degenerate modes. qs is the inverse decay length of the current, defined as e times the net rightward electron flux. Vx is the mean of the two streams' potentials at x (electrochemical potential over e, measured from the metal), divided by the current entering at x = 0. rhos is the specific contact resistivity, Rshs the sheet resistance from backscattering, and LTs the decay length of the resistive transmission line with these two parameters.
-/

open Real

namespace ContactResistanceOfAMetalOn

/-- In the net scattering between two states with occupations fa and fb, the Pauli blocking factors cancel: fa(1 − fb) − fb(1 − fa) equals the difference fa − fb. -/
theorem pauli_factors_cancel_in_net_scattering (fa fb : ℝ) (hfa : 0 < fa) (hfb : 0 < fb) :
    fa * (1 - fb) - fb * (1 - fa) = fa - fb := by
  ring

/-- With qs = √(1/lcs² + 2/(lcs·lams)), the normalized current profile sinh(qs(Ls − x))/sinh(qs·Ls) has x-derivative −Vx/(Rs·lcs), where Vx = Rs·qs·lcs·cosh(qs(Ls − x))/sinh(qs·Ls). These two profiles thus satisfy the charge balance between sheet and metal. -/
theorem current_profile_slope_eq_neg_potential_div_transfer (x Ls lcs lams Rs qs Vx : ℝ) (hx : 0 < x) (hLs : 0 < Ls) (hlcs : 0 < lcs)
    (hlams : 0 < lams) (hRs : 0 < Rs) (eqs : qs = √(1 / lcs ^ 2 + 2 / (lcs * lams)))
    (eVx : Vx = Rs * qs * lcs * cosh (qs * (Ls - x)) / sinh (qs * Ls)) :
    deriv (fun x ↦ sinh (√(1 / lcs ^ 2 + 2 / (lcs * lams)) * (Ls - x)) / sinh (√(1 / lcs ^ 2 + 2 / (lcs * lams)) * Ls)) x = (-Vx) / (Rs * lcs) := by
  subst eVx eqs
  have hder : HasDerivAt (fun x ↦ sinh (√(1 / lcs ^ 2 + 2 / (lcs * lams)) * (Ls - x)) / sinh (√(1 / lcs ^ 2 + 2 / (lcs * lams)) * Ls)) _ x :=
    (((hasDerivAt_id' _).const_sub Ls).const_mul (√(1 / lcs ^ 2 + 2 / (lcs * lams)))).sinh.div_const (sinh (√(1 / lcs ^ 2 + 2 / (lcs * lams)) * Ls))
  rw [hder.deriv]
  field_simp

/-- For rhos = Rs·Ws·lcs and Rshs = 2·Rs·Ws/lams, the transmission-line decay length √(rhos/Rshs) equals LTs = √(lcs·lams/2). -/
theorem transmission_line_length_from_scattering_lengths (lcs lams Rs Ws LTs Rshs rhos : ℝ) (hlcs : 0 < lcs) (hlams : 0 < lams) (hRs : 0 < Rs)
    (hWs : 0 < Ws) (eLTs : LTs = √(lcs * lams / 2)) (eRshs : Rshs = 2 * Rs * Ws / lams)
    (erhos : rhos = Rs * Ws * lcs) :
    √(rhos / Rshs) = LTs := by
  subst erhos eRshs eLTs
  field_simp

end ContactResistanceOfAMetalOn
